import Mathlib

/-!
# Pressure difference and total volume of two connected solder bumps

Two molten solder bumps sit on equal circular pads of radius a and are joined by a thin liquid bridge. Each bump is modelled as a spherical cap pinned at its pad edge, and the bumps do not touch. The surface tension g is constant, the total volume is fixed, and gravity and the bridge's volume and surface energy are neglected. The cap heights of bumps 1 and 2 are h and k. A cap of height h has the excess pressure 4gh/(a² + h²) and the volume πh(3a² + h²)/6. For heights whose product is a², t is the height of bump 1 divided by a, so the heights are at and a/t.
-/

open Real

namespace PressureDifferenceAndTotalVolumeOf

/-- The excess pressure of a cap of height h minus that of a cap of height k, on pads of the same radius a, equals 4g(h − k)(a² − hk)/((a² + h²)(a² + k²)). -/
theorem cap_pressure_difference_factored (h k a g : ℝ) (hh : 0 < h) (hk : 0 < k) (ha : 0 < a) (hg : 0 < g) :
    4 * g * h / (a ^ 2 + h ^ 2) - 4 * g * k / (a ^ 2 + k ^ 2) = 4 * g * (h - k) * (a ^ 2 - h * k) / ((a ^ 2 + h ^ 2) * (a ^ 2 + k ^ 2)) := by
  field_simp
  ring

/-- Two caps with heights at and a/t on pads of radius a have the total volume πa³(t + 1/t)³/6. -/
theorem total_volume_of_caps_with_height_product_a_sq (a t : ℝ) (ha : 0 < a) (ht : 0 < t) :
    π * a * t * (3 * a ^ 2 + a ^ 2 * t ^ 2) / 6 + π * (a / t) * (3 * a ^ 2 + a ^ 2 / t ^ 2) / 6 = π * a ^ 3 * (t + 1 / t) ^ 3 / 6 := by
  field_simp
  ring

end PressureDifferenceAndTotalVolumeOf
